import Mathlib

/-!
# Speedup of parallel-replica dynamics with dephasing and correlation overhead

Parallel-replica dynamics runs n copies of a system in the same state to shorten the wait for an escape. Each copy escapes independently, with an exponentially distributed waiting time of total rate r, the same in every state. A cycle has three stages: dephasing for a fixed time a, which is credited with no simulated time; parallel waiting for a time t until the first escape, credited as n·t; and continuation of the escaped copy for a fixed correlation time b, credited as b. Running time is the trajectory time integrated by one continuously working replica. The mean parallel waiting time is 1/(n·r). The speedup, the long-run ratio of simulated to running time, is therefore (1/r + b)/(1/(n·r) + a + b). The overhead parameter is n·r·(a + b). The number n is treated as a positive real number.
-/

open Real

namespace SpeedupOfParallelReplicaDynamicsWith

/-- The speedup equals n·(1 + r·b) divided by one plus the overhead parameter n·r·(a + b). -/
theorem speedup_eq_overhead_form (r n a b : ℝ) (hr : 0 < r) (hn : 0 < n) (ha : 0 < a) (hb : 0 < b) :
    (1 / r + b) / (1 / (n * r) + a + b) = n * (1 + r * b) / (1 + n * r * (a + b)) := by
  field_simp
  ring

/-- The lost fraction of the ideal speedup n equals the overhead parameter minus r·b, divided by one plus the overhead parameter. -/
theorem lost_fraction_of_ideal_speedup (r n a b : ℝ) (hr : 0 < r) (hn : 0 < n) (ha : 0 < a) (hb : 0 < b) :
    1 - (1 / r + b) / (1 / (n * r) + a + b) / n = (n * r * (a + b) - r * b) / (1 + n * r * (a + b)) := by
  field_simp
  ring

/-- The speedup equals the ceiling (1/r + b)/(a + b) times the overhead parameter, divided by one plus the overhead parameter. -/
theorem speedup_eq_ceiling_mul_overhead_fraction (r n a b : ℝ) (hr : 0 < r) (hn : 0 < n) (ha : 0 < a) (hb : 0 < b) :
    (1 / r + b) / (1 / (n * r) + a + b) = (1 / r + b) / (a + b) * n * r * (a + b) / (1 + n * r * (a + b)) := by
  field_simp
  ring

/-- The derivative of the speedup with respect to the number of replicas n, at fixed r, a and b, is (1 + r·b) divided by the square of one plus the overhead parameter. -/
theorem deriv_speedup_wrt_replica_number (r n a b : ℝ) (hr : 0 < r) (hn : 0 < n) (ha : 0 < a) (hb : 0 < b) :
    deriv (fun n ↦ n * (1 + r * b) / (1 + n * r * (a + b))) n = (1 + r * b) / (1 + n * r * (a + b)) ^ 2 := by
  have hder : HasDerivAt (fun n ↦ n * (1 + r * b) / (1 + n * r * (a + b))) _ n :=
    ((hasDerivAt_id' _).mul_const (1 + r * b)).fun_div ((((hasDerivAt_id' _).mul_const r).mul_const (a + b)).const_add 1) (by positivity)
  rw [hder.deriv]
  ring

/-- For a single cycle with parallel waiting time t, the ratio of simulated to running time equals n minus the term (n·(a + b) − b)/(t + a + b). -/
theorem single_cycle_ratio_eq_replica_number_sub_loss (n a b t : ℝ) (hn : 0 < n) (ha : 0 < a) (hb : 0 < b) (ht : 0 < t) :
    (n * t + b) / (t + a + b) = n - (n * (a + b) - b) / (t + a + b) := by
  field_simp
  ring

end SpeedupOfParallelReplicaDynamicsWith
